import Mathlib

/-!
# Cubic barrier action at a first-order crossover in tunnelling escape

A particle escapes without damping over a one-dimensional barrier of height V₀ and top frequency ω. At energy y below the top, the transmission probability is 1/(1 + exp 2θ), with the model action

2θ(y) = A0·y − G·y²/2 + H3·y³/6.

Here A0 = 2π/(ħω), G is minus the second derivative of 2θ with respect to y at y = 0, and H3 is the third derivative; all three are positive. The derivative d(2θ)/dy is τ/ħ, where τ is the period in the inverted potential. The crossover from thermal escape to tunnelling starts at the inverse temperature β₁ = 1/(k_B·T₁) given by the minimum of 2θ/y over 0 ≤ y ≤ V₀. The theorems evaluate this ratio and the derivative at y = 3G/(2·H3), where the ratio is smallest, provided this energy does not exceed V₀.
-/

open Real

namespace CubicBarrierActionAtAFirst

/-- At the energy y = 3G/(2·H3) below the barrier top, the ratio 2θ/y = A0 − G·y/2 + H3·y²/6 equals A0 − 3G²/(8·H3). -/
theorem action_to_energy_ratio_at_crossover_energy (A0 G H3 : ℝ) (hA0 : 0 < A0) (hG : 0 < G) (hH3 : 0 < H3) :
    A0 - G * (3 * G / (2 * H3)) / 2 + H3 * (3 * G / (2 * H3)) ^ 2 / 6 = A0 - 3 * G ^ 2 / (8 * H3) := by
  field_simp
  ring

/-- At y = 3G/(2·H3), the derivative of the cubic action 2θ with respect to the energy y below the barrier top equals A0 − 3G²/(8·H3), the same value as the ratio 2θ/y there. -/
theorem action_slope_at_crossover_energy (A0 G H3 : ℝ) (hA0 : 0 < A0) (hG : 0 < G) (hH3 : 0 < H3) :
    deriv (fun y ↦ A0 * y - G * y ^ 2 / 2 + H3 * y ^ 3 / 6) (3 * G / (2 * H3)) = A0 - 3 * G ^ 2 / (8 * H3) := by
  have hder : HasDerivAt (fun y ↦ A0 * y - G * y ^ 2 / 2 + H3 * y ^ 3 / 6) _ (3 * G / (2 * H3)) :=
    (((hasDerivAt_id' _).const_mul A0).fun_sub ((((hasDerivAt_id' _).fun_pow 2).const_mul G).div_const 2)).fun_add ((((hasDerivAt_id' _).fun_pow 3).const_mul H3).div_const 6)
  rw [hder.deriv]
  grind

end CubicBarrierActionAtAFirst
